import Mathlib

/-!
# Hydrogen-like atom in parabolic coordinates: separation and moments for the linear Stark shift

A nonrelativistic, spinless electron moves around a fixed nucleus of charge Zs, in a uniform electric field Fs along z and a repulsive potential gs/ρ², where ρ is the distance from the z axis. In atomic units, H = −∇²/2 − Zs/r + Fs·z + gs/ρ². The parabolic coordinates are xi = r + z and eta = r − z, so ρ² = xi·eta. En is the energy, ms the magnetic quantum number, and mu = √(ms² + 2gs).

At zero field, with En = −κ²/2, the separated factors are x^(mu/2)·exp(−x/2) times Laguerre polynomials of order mu. Their degrees are the parabolic quantum numbers k1 (for x = κ·xi) and k2 (for x = κ·eta). The first-order Stark shift follows from the difference of the two factors' moments ⟨x²⟩. The theorems treat all variables as real and, except En, positive.
-/

open Real

namespace HydrogenLikeAtomInParabolicCoordinates

/-- The sum of the centrifugal, Coulomb, field and axial repulsion terms minus the energy, multiplied by −(xi + eta)/2, equals a function of xi plus a function of eta plus the nuclear charge. The field enters the two functions with opposite signs, and ms and gs appear only as ms² + 2gs. -/
theorem potential_terms_separate_in_parabolic_coordinates (xi eta Zs gs Fs ms En : ℝ) (hxi : 0 < xi) (heta : 0 < eta) (hZs : 0 < Zs) (hgs : 0 < gs)
    (hFs : 0 < Fs) (hms : 0 < ms) :
    (-(xi + eta)) / 2 * (ms ^ 2 / (2 * xi * eta) - 2 * Zs / (xi + eta) + Fs * (xi - eta) / 2 + gs / (xi * eta) - En) = En * xi / 2 - (ms ^ 2 + 2 * gs) / (4 * xi) - Fs * xi ^ 2 / 4 + (En * eta / 2 - (ms ^ 2 + 2 * gs) / (4 * eta) + Fs * eta ^ 2 / 4) + Zs := by
  field_simp
  ring

/-- The three terms that the Laguerre recurrence and orthogonality contribute to ⟨x²⟩ at degree k1 add up to 6·k1² + 6·k1·(mu + 1) + (mu + 1)(mu + 2). -/
theorem laguerre_second_moment_terms_sum (mu k1 : ℝ) (hmu : 0 < mu) (hk1 : 0 < k1) :
    (2 * k1 + mu + 1) ^ 2 + (k1 + 1) * (k1 + mu + 1) + k1 * (k1 + mu) = 6 * k1 ^ 2 + 6 * k1 * (mu + 1) + (mu + 1) * (mu + 2) := by
  ring

/-- The expressions for ⟨x²⟩ at degrees k1 and k2, with their common term (mu + 1)(mu + 2) left out, differ by 6(k1 + k2 + mu + 1)(k1 − k2). -/
theorem difference_of_second_moments_factorizes (mu k1 k2 : ℝ) (hmu : 0 < mu) (hk1 : 0 < k1) (hk2 : 0 < k2) :
    6 * k1 ^ 2 + 6 * k1 * (mu + 1) - (6 * k2 ^ 2 + 6 * k2 * (mu + 1)) = 6 * (k1 + k2 + mu + 1) * (k1 - k2) := by
  ring

end HydrogenLikeAtomInParabolicCoordinates
